import Mathlib

/-!
# Overtone frequencies and the 4–0 to 3–0 intensity ratio of a Morse oscillator

A non-rotating diatomic molecule such as CO, initially in its vibrational ground state, has the Morse potential D(1 − exp(−Ax))² and a dipole linear in the bond displacement x, with slope q. D is the well depth, A the range parameter, M the reduced mass and hb the reduced Planck constant. K = 2√(2MD)/(hb·A) is the ratio of harmonic to anharmonic constant, so the harmonic angular frequency is ω = hb·A²K/(2M). The level with vibrational quantum number v has energy Eᵥ = hb·ω[(v + ½) − (v + ½)²/K] and is bound for K > 2v + 1.

The integrated absorption of the v–0 band is proportional to q²fᵥ/M, where fᵥ = 2M·ωᵥ₀|⟨v|x|0⟩|²/hb and ωᵥ₀ = (Eᵥ − E₀)/hb. Fthree and Ffour denote f₃ and f₄, so Ffour/Fthree is the 4–0 to 3–0 intensity ratio. Their closed forms, which come from the Morse matrix elements, are taken as premises.
-/

open Real

namespace OvertoneFrequenciesAndTheToIntensity

/-- For positive K, M, A, hb and v, the angular frequency (Eᵥ − E₀)/hb of the v–0 transition, written out with the Morse level formula, equals hb·A²·v(K − v − 1)/(2M). -/
theorem morse_transition_frequency_from_ground_state (K M A hb v : ℝ) (hK : 0 < K) (hM : 0 < M) (hA : 0 < A) (hhb : 0 < hb) (hv : 0 < v) :
    hb * A ^ 2 * K / (2 * M) * (v + 1 / 2 - (v + 1 / 2) ^ 2 / K - 1 / 2 + 1 / (4 * K)) = hb * A ^ 2 * v * (K - v - 1) / (2 * M) := by
  field_simp
  ring

/-- Given the closed forms of Ffour and Fthree, with K positive and all denominators nonzero, the 4–0 to 3–0 intensity ratio Ffour/Fthree equals 3(K − 9)/((K − 5)(K − 7)), a function of K alone. -/
theorem intensity_ratio_of_4_0_to_3_0_band (K Ffour Fthree : ℝ) (hK : 0 < K) (hne : (K - 2) * (K - 3) * (K - 4) * (K - 5) ≠ 0)
    (hne1 : (K - 2) * (K - 3) * (K - 4) ≠ 0) (hne2 : Fthree ≠ 0)
    (hne3 : (K - 5) * (K - 7) ≠ 0)
    (eFfour : Ffour = 6 * (K - 9) / ((K - 2) * (K - 3) * (K - 4) * (K - 5)))
    (eFthree : Fthree = 2 * (K - 7) / ((K - 2) * (K - 3) * (K - 4))) :
    Ffour / Fthree = 3 * (K - 9) / ((K - 5) * (K - 7)) := by
  subst eFthree eFfour
  grind

end OvertoneFrequenciesAndTheToIntensity
